import Mathlib

/-!
# Anisotropy of passivated silicon trench etching

A silicon trench is etched in an SF₆–O₂ plasma. Only bare sites etch, equally fast on floor and wall. Rates are per site and constant in time.

P is the rate at which a bare site is passivated, the same on floor and wall. L is the rate at which a passivated site is cleared, Lf on the floor and Lw on the wall. The passivated fraction of a surface is th at time t and q at time zero. rho is the steady lateral etch rate of one wall divided by the vertical etch rate of the floor, and 1 − rho is the anisotropy.

For the temperature dependence, x is the absolute temperature. The wall is cleared by thermal desorption alone, at rate v·exp(−w/x), with v the attempt rate and w the desorption energy divided by Boltzmann's constant. On the floor, ions add the temperature-independent clearing rate u. cap is the anisotropy ceiling 1 − Lw/Lf.
-/

open Real

namespace AnisotropyOfPassivatedSiliconTrenchEtching

/-- A passivated fraction that relaxes exponentially from q towards P/(P + L) satisfies the balance equation. Its time derivative is the passivation term P(1 − th) minus the clearing term L·th. -/
theorem coverage_satisfies_balance_equation (t P L q th : ℝ) (ht : 0 < t) (hP : 0 < P) (hL : 0 < L) (hq : 0 < q)
    (eth : th = P / (P + L) + (q - P / (P + L)) * exp ((-(P + L)) * t)) :
    deriv (fun t ↦ P / (P + L) + (q - P / (P + L)) * exp ((-(P + L)) * t)) t = P * (1 - th) - L * th := by
  subst eth
  have hder : HasDerivAt (fun t ↦ P / (P + L) + (q - P / (P + L)) * exp ((-(P + L)) * t)) _ t :=
    (((hasDerivAt_id' _).const_mul (-(P + L))).exp.const_mul (q - P / (P + L))).const_add (P / (P + L))
  rw [hder.deriv]
  field_simp
  ring

/-- The anisotropy equals the ceiling 1 − Lw/Lf times the factor P/(P + Lw). -/
theorem anisotropy_eq_ceiling_mul_passivation_factor (P Lf Lw rho : ℝ) (hP : 0 < P) (hLf : 0 < Lf) (hLw : 0 < Lw)
    (erho : rho = Lw * (Lf + P) / (Lf * (Lw + P))) :
    1 - rho = (1 - Lw / Lf) * P / (P + Lw) := by
  subst erho
  field_simp
  ring

/-- The derivative of the anisotropy with respect to the passivation rate P is Lw(Lf − Lw)/(Lf(Lw + P)²). -/
theorem deriv_anisotropy_wrt_passivation_rate (P Lf Lw : ℝ) (hP : 0 < P) (hLf : 0 < Lf) (hLw : 0 < Lw) :
    deriv (fun P ↦ 1 - Lw * (Lf + P) / (Lf * (Lw + P))) P = Lw * (Lf - Lw) / (Lf * (Lw + P) ^ 2) := by
  have hder : HasDerivAt (fun P ↦ 1 - Lw * (Lf + P) / (Lf * (Lw + P))) _ P :=
    ((((hasDerivAt_id' _).const_add Lf).const_mul Lw).fun_div (((hasDerivAt_id' _).const_add Lw).const_mul Lf) (by positivity)).const_sub 1
  rw [hder.deriv]
  field_simp
  ring

/-- With a mean cycle time equal to the mean bare interval plus the mean passivated interval, the cycle time of a floor site divided by that of a wall site equals the wall-to-floor etch rate ratio rho. -/
theorem cycle_time_ratio_eq_etch_rate_ratio (P Lf Lw rho : ℝ) (hP : 0 < P) (hLf : 0 < Lf) (hLw : 0 < Lw)
    (erho : rho = Lw * (Lf + P) / (Lf * (Lw + P))) :
    (1 / P + 1 / Lf) / (1 / P + 1 / Lw) = rho := by
  subst erho
  field_simp

/-- The mean passivated interval on the wall minus that on the floor, divided by the mean cycle time on the wall, equals the anisotropy. -/
theorem anisotropy_from_passivated_intervals (P Lf Lw rho : ℝ) (hP : 0 < P) (hLf : 0 < Lf) (hLw : 0 < Lw)
    (erho : rho = Lw * (Lf + P) / (Lf * (Lw + P))) :
    (1 / Lw - 1 / Lf) / (1 / P + 1 / Lw) = 1 - rho := by
  subst erho
  field_simp
  ring

/-- The derivative of the anisotropy ceiling with respect to temperature is −cap(1 − cap)w/x². -/
theorem deriv_anisotropy_ceiling_wrt_temperature (x u v w cap : ℝ) (hx : 0 < x) (hu : 0 < u) (hv : 0 < v) (hw : 0 < w)
    (ecap : cap = u / (u + v * exp ((-w) / x))) :
    deriv (fun x ↦ u / (u + v * exp ((-w) / x))) x = (-cap) * (1 - cap) * w / x ^ 2 := by
  subst ecap
  have hder : HasDerivAt (fun x ↦ u / (u + v * exp ((-w) / x))) _ x :=
    (hasDerivAt_const _ u).fun_div ((((hasDerivAt_const _ (-w)).fun_div (hasDerivAt_id' _) (by positivity)).exp.const_mul v).const_add u) (by positivity)
  rw [hder.deriv]
  field_simp
  ring

end AnisotropyOfPassivatedSiliconTrenchEtching
